import Mathlib

/-!
# The Luther–Emery point: chiral densities, gap and Coulomb-gas power counting

The spin sector of a one-dimensional electron gas (ħ = 1) has energy density (u/2π)[K(∂ₓθ)² + (∂ₓφ)²/K] + 2g₀cos(√8·φ)/(2πa)². Here u is the spin velocity, a the short-distance cutoff, Kk the Luttinger parameter K, g = |g₀| the magnitude of the backscattering amplitude, and yy = g/(πu). The right- and left-mover densities nR and nL satisfy ∂ₓθ = √2·π(nR − nL) and ∂ₓφ = −π(nR + nL)/√2.

Expanding the partition function in g₀ gives a two-dimensional Coulomb gas of charges ±1 with fugacity λ = g·a^(2K)/((2πa)²u), in which charges q, q′ at distance r carry weight r^(4Kqq′). At the Luther–Emery point K = 1/2, this gas is equivalent to free fermions with gap 2πuλ. For a cluster, s is the number of charges and t the net charge; the products qq′ sum over its pairs to (t² − s)/2.
-/

open Real

namespace TheLutherEmeryPointChiralDensities

/-- Written in the chiral densities, the quadratic part of the energy density equals πu[K(nR − nL)² + ((nR + nL)/2)²/K]. -/
theorem quadratic_energy_density_in_chiral_densities (u Kk nR nL : ℝ) (hu : 0 < u) (hKk : 0 < Kk) :
    u / (2 * π) * (Kk * 2 * (π * (nR - nL)) ^ 2 + (π * (nR + nL)) ^ 2 / (2 * Kk)) = π * u * (Kk * (nR - nL) ^ 2 + ((nR + nL) / 2) ^ 2 / Kk) := by
  field_simp

/-- The quadratic part of the energy density splits into nR² + nL² with coefficient (πu/2)(1/(2K) + 2K) and a right–left coupling nR·nL with coefficient πu(1/(2K) − 2K). -/
theorem quadratic_energy_density_diagonal_and_cross_terms (u Kk nR nL : ℝ) (hu : 0 < u) (hKk : 0 < Kk) :
    u / (2 * π) * (Kk * 2 * (π * (nR - nL)) ^ 2 + (π * (nR + nL)) ^ 2 / (2 * Kk)) = π * u / 2 * ((1 / (2 * Kk) + 2 * Kk) * (nR ^ 2 + nL ^ 2) + 2 * (1 / (2 * Kk) - 2 * Kk) * nR * nL) := by
  field_simp
  ring

/-- With g = πu·yy, the magnitude 2g/(2πa)² of the coefficient of the cosine equals (u/2π)·yy/a². -/
theorem cosine_amplitude_in_dimensionless_coupling (a u yy : ℝ) (ha : 0 < a) (hu : 0 < u) (hyy : 0 < yy) :
    2 * (π * u * yy) / (2 * π * a) ^ 2 = u / (2 * π) * yy / a ^ 2 := by
  field_simp

/-- For a cluster of s charges with net charge t > 0, the power 2(s − 1) of its size from the relative positions and the power 4K(t² − s)/2 from the pair weights add up to 2(1 − K)s + 2Kt² − 2. -/
theorem charged_cluster_size_exponent (s t Kk : ℝ) (hs : 0 < s) (ht : 0 < t) (hKk : 0 < Kk) :
    2 * (s - 1) + 4 * Kk * (t ^ 2 - s) / 2 = 2 * (1 - Kk) * s + 2 * Kk * t ^ 2 - 2 := by
  ring

end TheLutherEmeryPointChiralDensities
